import Mathlib

/-!
# Fluorine density in a CF₄ etch chamber: sensitivities and relaxation

CF₄ diluted in argon flows through a well-mixed chamber at steady pressure and temperature, where it dissociates and releases F atoms that etch silicon. Ns is the CF₄ density of the inlet mixture before dissociation, ks the dissociation frequency of CF₄, ys the number of F atoms released per dissociated molecule, and ts the residence time (chamber volume over volume flow). ws is the frequency of irreversible F loss in the chamber, pumping excluded; its wall part is wa and its silicon part sa. CF₄ does not re-form, and ks, ws and ys do not depend on ts or the densities. The steady balances then give the F density ys·Ns·ks·ts / ((1 + ks·ts)(1 + ws·ts)), also called nf. For the relaxation, x is time, n1 the F density at x = 0 and nt that at time x.
-/

open Real

namespace FluorineDensityInACfEtch

/-- The logarithmic sensitivity ∂ln n/∂ln ks of the steady F density n to the dissociation frequency is 1 / (1 + ks·ts). -/
theorem sensitivity_of_fluorine_density_to_dissociation_frequency (ks ws ts Ns ys : ℝ) (hks : 0 < ks) (hws : 0 < ws) (hts : 0 < ts) (hNs : 0 < Ns)
    (hys : 0 < ys) :
    ks * deriv (fun ks ↦ log (ys * Ns * ks * ts / ((1 + ks * ts) * (1 + ws * ts)))) ks = 1 / (1 + ks * ts) := by
  have hder : HasDerivAt (fun ks ↦ log (ys * Ns * ks * ts / ((1 + ks * ts) * (1 + ws * ts)))) _ ks :=
    ((((hasDerivAt_id' _).const_mul (ys * Ns)).mul_const ts).fun_div ((((hasDerivAt_id' _).mul_const ts).const_add 1).mul_const (1 + ws * ts)) (by positivity)).log (by positivity)
  rw [hder.deriv]
  field_simp
  ring

/-- The logarithmic sensitivity ∂ln n/∂ln ws of the steady F density n to the loss frequency is −ws·ts / (1 + ws·ts). -/
theorem sensitivity_of_fluorine_density_to_loss_frequency (ks ws ts Ns ys : ℝ) (hks : 0 < ks) (hws : 0 < ws) (hts : 0 < ts) (hNs : 0 < Ns)
    (hys : 0 < ys) :
    ws * deriv (fun ws ↦ log (ys * Ns * ks * ts / ((1 + ks * ts) * (1 + ws * ts)))) ws = (-ws) * ts / (1 + ws * ts) := by
  have hder : HasDerivAt (fun ws ↦ log (ys * Ns * ks * ts / ((1 + ks * ts) * (1 + ws * ts)))) _ ws :=
    ((hasDerivAt_const _ (ys * Ns * ks * ts)).fun_div ((((hasDerivAt_id' _).mul_const ts).const_add 1).const_mul (1 + ks * ts)) (by positivity)).log (by positivity)
  rw [hder.deriv]
  field_simp
  ring

/-- The logarithmic sensitivity ∂ln n/∂ln ts of the steady F density n to the residence time is (1 − ks·ws·ts²) / ((1 + ks·ts)(1 + ws·ts)). -/
theorem sensitivity_of_fluorine_density_to_residence_time (ks ws ts Ns ys : ℝ) (hks : 0 < ks) (hws : 0 < ws) (hts : 0 < ts) (hNs : 0 < Ns)
    (hys : 0 < ys) :
    ts * deriv (fun ts ↦ log (ys * Ns * ks * ts / ((1 + ks * ts) * (1 + ws * ts)))) ts = (1 - ks * ws * ts ^ 2) / ((1 + ks * ts) * (1 + ws * ts)) := by
  have hder : HasDerivAt (fun ts ↦ log (ys * Ns * ks * ts / ((1 + ks * ts) * (1 + ws * ts)))) _ ts :=
    (((hasDerivAt_id' _).const_mul (ys * Ns * ks)).fun_div ((((hasDerivAt_id' _).const_mul ks).const_add 1).fun_mul (((hasDerivAt_id' _).const_mul ws).const_add 1)) (by positivity)).log (by positivity)
  rw [hder.deriv]
  field_simp
  ring

/-- The steady F uptake by silicon per chamber volume depends on sa through the factor sa / (1 + (wa + sa)·ts). The derivative of this factor with respect to sa is (1 + wa·ts) / (1 + (wa + sa)·ts)². -/
theorem deriv_of_silicon_uptake_factor (ts wa sa : ℝ) (hts : 0 < ts) (hwa : 0 < wa) (hsa : 0 < sa) :
    deriv (fun sa ↦ sa / (1 + (wa + sa) * ts)) sa = (1 + wa * ts) / (1 + (wa + sa) * ts) ^ 2 := by
  have hder : HasDerivAt (fun sa ↦ sa / (1 + (wa + sa) * ts)) _ sa :=
    (hasDerivAt_id' _).fun_div ((((hasDerivAt_id' _).const_add wa).mul_const ts).const_add 1) (by positivity)
  rw [hder.deriv]
  ring

/-- An F density that goes exponentially from n1 towards the steady value nf with time constant ts / (1 + ws·ts) satisfies the F balance at steady CF₄ density. Its time derivative equals the release of F from CF₄ minus the losses in the chamber and by pumping. -/
theorem exponential_relaxation_satisfies_fluorine_balance (ks ws ts Ns ys x n1 nf nt : ℝ) (hks : 0 < ks) (hws : 0 < ws) (hts : 0 < ts)
    (hNs : 0 < Ns) (hys : 0 < ys) (hx : 0 < x) (hn1 : 0 < n1)
    (enf : nf = ys * Ns * ks * ts / ((1 + ks * ts) * (1 + ws * ts)))
    (ent : nt = nf + (n1 - nf) * exp ((-x) * (1 + ws * ts) / ts)) :
    deriv (fun x ↦ ys * Ns * ks * ts / ((1 + ks * ts) * (1 + ws * ts)) + (n1 - ys * Ns * ks * ts / ((1 + ks * ts) * (1 + ws * ts))) * exp ((-x) * (1 + ws * ts) / ts)) x = ys * ks * Ns / (1 + ks * ts) - (ws + 1 / ts) * nt := by
  subst ent enf
  have hder : HasDerivAt (fun x ↦ ys * Ns * ks * ts / ((1 + ks * ts) * (1 + ws * ts)) + (n1 - ys * Ns * ks * ts / ((1 + ks * ts) * (1 + ws * ts))) * exp ((-x) * (1 + ws * ts) / ts)) _ x :=
    ((((hasDerivAt_id' _).fun_neg.mul_const (1 + ws * ts)).div_const ts).exp.const_mul (n1 - ys * Ns * ks * ts / ((1 + ks * ts) * (1 + ws * ts)))).const_add (ys * Ns * ks * ts / ((1 + ks * ts) * (1 + ws * ts)))
  rw [hder.deriv]
  field_simp
  ring

end FluorineDensityInACfEtch
